import Mathlib

/-!
# Focal spread and numerical aperture from focal depths in a flat wafer

A laser is focused from air into a flat, isotropic wafer of refractive index n, with the objective's axis normal to the surface. The objective is free of aberration in air and has numerical aperture s. Rays obey Snell's law, and focal depths are measured from the surface to where the rays cross the axis. Per unit of objective travel beyond surface focus, the paraxial focal depth grows by n and the marginal one by M, with M² = (n² − s²)/(1 − s²). Both slopes are measured separately, and the aperture is inferred from them as s = √((M² − n²)/(M² − 1)). Its derivative with respect to n at fixed M is −n/(s(M² − 1)). P is the depth of the paraxial focus, and P(M/n − 1) is the longitudinal focal spread, the marginal depth minus the paraxial depth.
-/

open Real

namespace FocalSpreadAndNumericalApertureFrom

/-- The magnitude n/(s(M² − 1)) of the aperture's sensitivity to the measured index equals n(1 − s²)/(s(n² − 1)), once M² is expressed through n and s. -/
theorem aperture_sensitivity_to_index_in_terms_of_index_and_aperture (s n : ℝ) (hs : 0 < s) (hn : 0 < n) (hne : s * ((n ^ 2 - s ^ 2) / (1 - s ^ 2) - 1) ≠ 0)
    (hne1 : 1 - s ^ 2 ≠ 0) (hne2 : s * (n ^ 2 - 1) ≠ 0) :
    n / (s * ((n ^ 2 - s ^ 2) / (1 - s ^ 2) - 1)) = n * (1 - s ^ 2) / (s * (n ^ 2 - 1)) := by
  field_simp
  ring

/-- At fixed marginal slope M and paraxial depth P, the derivative of the focal spread with respect to the index n is −PM/n². -/
theorem deriv_focal_spread_wrt_index (n M P : ℝ) (hn : 0 < n) (hM : 0 < M) (hP : 0 < P) :
    deriv (fun n ↦ P * (M / n - 1)) n = (-P) * M / n ^ 2 := by
  have hder : HasDerivAt (fun n ↦ P * (M / n - 1)) _ n :=
    (((hasDerivAt_const _ M).fun_div (hasDerivAt_id' _) (by positivity)).sub_const 1).const_mul P
  rw [hder.deriv]
  ring

/-- At fixed index n and paraxial depth P, the derivative of the focal spread with respect to the marginal slope M is P/n. -/
theorem deriv_focal_spread_wrt_marginal_slope (n M P : ℝ) (hn : 0 < n) (hM : 0 < M) (hP : 0 < P) :
    deriv (fun M ↦ P * (M / n - 1)) M = P / n := by
  have hder : HasDerivAt (fun M ↦ P * (M / n - 1)) _ M :=
    (((hasDerivAt_id' _).div_const n).sub_const 1).const_mul P
  rw [hder.deriv]
  ring

end FocalSpreadAndNumericalApertureFrom
